import Mathlib

/-!
# Klein-Gordon oscillator: first-order coefficients of the energy levels at low and high frequency

A spin-0 particle of mass m > 0 is bound in a three-dimensional Klein-Gordon oscillator of frequency ω > 0, with ħ = c = 1. Its positive-energy levels, taken here as a premise, are E = √(m² + 2mωn), where n = 2nᵣ + l is the shell number, nᵣ the radial quantum number and l the orbital angular momentum. In the theorems, n is any positive real number.

The variable t is the ratio ω/m, so that E/m = √(1 + 2nt). The variable q is the inverse ratio m/ω, so that E/√(mω) = √(2n + q). The theorems compute the derivatives of these two scaled energies, with respect to t at t = 0 and with respect to q at q = 0. These are the first-order coefficients of the low-frequency and high-frequency expansions.
-/

open Real

namespace KleinGordonOscillatorFirstOrderCoefficients

/-- For n > 0, the derivative of the scaled energy E/m = √(1 + 2nt) with respect to t = ω/m, at t = 0, equals the shell number n. -/
theorem low_frequency_energy_slope_eq_shell_number (n : ℝ) (hn : 0 < n) :
    deriv (fun t ↦ √(1 + 2 * n * t)) 0 = n := by
  have hder : HasDerivAt (fun t ↦ √(1 + 2 * n * t)) _ 0 :=
    (((hasDerivAt_id' _).const_mul (2 * n)).const_add 1).sqrt (by positivity)
  rw [hder.deriv]
  norm_num

/-- For n > 0, the derivative of the scaled energy E/√(mω) = √(2n + q) with respect to q = m/ω, at q = 0, equals √(2n)/(4n). -/
theorem high_frequency_energy_slope_in_mass_frequency_ratio (n : ℝ) (hn : 0 < n) :
    deriv (fun q ↦ √(2 * n + q)) 0 = √(2 * n) / (4 * n) := by
  have hder : HasDerivAt (fun q ↦ √(2 * n + q)) _ 0 :=
    ((hasDerivAt_id' _).const_add (2 * n)).sqrt (by positivity)
  rw [hder.deriv]
  grind

end KleinGordonOscillatorFirstOrderCoefficients
